# Midpoint steps, N per period, turn every N-th harmonic into a static field

## Harmonics, midpoints and the propagator

The angular frequency $\omega$ and the period $T$ are real numbers tied by $\omega T = 2\pi$. A period is divided into $N$ steps of length $h = T/N$, and step $j = 0, 1, \dots, N-1$ has its midpoint at

$$t_j = (j + \tfrac12)\,h .$$

```lean
import Mathlib

open scoped Real

namespace MidpointAliasing

noncomputable section

/-- The midpoint of time step number `j` (counted from zero) for steps of length `h`. -/
def midTime (h : ℝ) (j : ℕ) : ℝ := ((j : ℝ) + 1 / 2) * h
```

A harmonic of integer order $m$ and real phase $p$ is $\cos(m\omega t + p)$, with unit amplitude.

```lean
/-- The `m`-th harmonic of a field of angular frequency `ω`, with phase `p`, at time `t`. -/
def harmonic (ω : ℝ) (m : ℤ) (p t : ℝ) : ℝ := Real.cos ((m : ℝ) * ω * t + p)
```

The system has the Hamiltonian $H(t) = H_0 + f(t)V$, where $f$ is a real field and $H_0$ and $V$ are finite complex matrices. In a laser problem $H_0$ is the field-free Hamiltonian in an orthonormal basis, and $V$ is the dipole coupling with the field amplitude absorbed into it. Neither matrix is required to be Hermitian, so an absorbing potential in $H_0$ is allowed.

```lean
variable {n : Type*} [Fintype n] [DecidableEq n]

/-- The Hamiltonian `H0 + f(t) V` of a system coupled through `V` to a field `f`. -/
def drivenH (H0 V : Matrix n n ℂ) (f : ℝ → ℝ) (t : ℝ) : Matrix n n ℂ :=
  H0 + ((f t : ℝ) : ℂ) • V
```

With $\hbar = 1$, the midpoint propagator after $s$ steps is

$$U_s = e^{-ihH(t_{s-1})}\cdots e^{-ihH(t_1)}\,e^{-ihH(t_0)}, \qquad U_0 = 1 .$$

This keeps the first term of the Magnus expansion in each step and replaces the time integral in it by $h$ times the midpoint value. The recursion puts each new factor on the left, which is the time ordering.

```lean
/-- The midpoint propagator (with `ħ = 1`): the time-ordered product of the exponentials
`exp(-i h H)`, with `H` taken at the midpoint of each step and later steps on the left. -/
def midpointPropagator (H : ℝ → Matrix n n ℂ) (h : ℝ) : ℕ → Matrix n n ℂ
  | 0 => 1
  | s + 1 => NormedSpace.exp ((-(Complex.I * (h : ℂ))) • H (midTime h s)) *
      midpointPropagator H h s
```

In such a calculation the field enters only through the numbers $f(t_j)$. Two fields with equal midpoint samples give the same propagator, whatever they do between the midpoints.

## The sum of midpoint samples telescopes

Let $a$ be the phase advance per step and $\theta_j = a(j+\tfrac12) + p$ the phase at a midpoint. The ends of the step lie at $\theta_j \pm a/2$, so

$$2\sin\tfrac a2\,\cos\theta_j = \sin(\theta_j + \tfrac a2) - \sin(\theta_j - \tfrac a2) = \sin(a(j+1)+p) - \sin(aj+p).$$

Summed over $j < s$, all the inner terms cancel:

$$2\sin\tfrac a2 \sum_{j<s}\cos\theta_j = \sin(as+p) - \sin p .$$

The proof is an induction on $s$. In it, `h1` and `h2` are the addition formulas for the two ends of the last step, and `linear_combination` adds their difference to the induction hypothesis.

```lean
/-- Midpoint samples of a cosine, summed over `s` steps of phase advance `a` and multiplied by
`2 sin(a/2)`, leave only the difference of two sines at the ends. -/
theorem midpoint_sum_telescope (a p : ℝ) (s : ℕ) :
    2 * Real.sin (a / 2) * ∑ j ∈ Finset.range s, Real.cos (a * ((j : ℝ) + 1 / 2) + p)
      = Real.sin (a * (s : ℝ) + p) - Real.sin p := by
  induction s with
  | zero => simp
  | succ s ih =>
    -- the two ends of a step lie half a phase advance from its midpoint
    have h1 : Real.sin (a * ((s + 1 : ℕ) : ℝ) + p)
        = Real.sin (a * ((s : ℝ) + 1 / 2) + p) * Real.cos (a / 2)
          + Real.cos (a * ((s : ℝ) + 1 / 2) + p) * Real.sin (a / 2) := by
      rw [← Real.sin_add]
      congr 1
      push_cast
      ring
    have h2 : Real.sin (a * (s : ℝ) + p)
        = Real.sin (a * ((s : ℝ) + 1 / 2) + p) * Real.cos (a / 2)
          - Real.cos (a * ((s : ℝ) + 1 / 2) + p) * Real.sin (a / 2) := by
      rw [← Real.sin_sub]
      congr 1
      ring
    rw [Finset.sum_range_succ]
    linear_combination ih + h2 - h1
```

## Harmonics m and m + Nk share their samples up to a sign

For an integer $k$, the phase of harmonic $m + Nk$ at a midpoint is

$$(m+Nk)\,\omega t_j + p = m\omega t_j + p + 2\pi k(j+\tfrac12) = (m\omega t_j + p) + k\pi + 2\pi kj .$$

The last term is a whole number of turns, and the shift by $k\pi$ multiplies the cosine by $(-1)^k$. The equation `h` in the proof is this rearrangement, with `hT` supplying $\omega T = 2\pi$; the two cosine lemmas then remove the turns and produce the sign.

```lean
/-- With `N ≥ 1` steps per period `T`, the harmonics `m + N k` and `m` agree at every midpoint
up to the sign `(-1)^k`. -/
theorem harmonic_alias {ω T : ℝ} (hT : ω * T = 2 * π) {N : ℕ} (hN : N ≠ 0)
    (m k : ℤ) (p : ℝ) (j : ℕ) :
    harmonic ω (m + (N : ℤ) * k) p (midTime (T / N) j)
      = (-1 : ℝ) ^ k * harmonic ω m p (midTime (T / N) j) := by
  have hc : (N : ℝ) * (N : ℝ)⁻¹ = 1 := mul_inv_cancel₀ (Nat.cast_ne_zero.mpr hN)
  unfold harmonic midTime
  -- the extra phase is `k π` plus a whole number of turns
  have h : ((m + (N : ℤ) * k : ℤ) : ℝ) * ω * (((j : ℝ) + 1 / 2) * (T / N)) + p
      = ((m : ℝ) * ω * (((j : ℝ) + 1 / 2) * (T / N)) + p + (k : ℝ) * π)
        + ((k * (j : ℤ) : ℤ) : ℝ) * (2 * π) := by
    push_cast
    linear_combination ((k : ℝ) * ((j : ℝ) + 1 / 2) * ω * T) * hc
      + ((k : ℝ) * ((j : ℝ) + 1 / 2)) * hT
  rw [h, Real.cos_add_int_mul_two_pi, Real.cos_add_int_mul_pi]
```

For a concrete case, take an infrared field together with its 21st harmonic, $E_1\cos\omega t + E_{21}\cos 21\omega t$, propagated with 20 steps per infrared period. Since $21 = 1 + 20$, the samples of the harmonic are those of $-\cos\omega t$, and the calculation runs with the field $(E_1 - E_{21})\cos\omega t$.

## The sum over one period

For $N \ge 1$ the result is

$$\sum_{j<N}\cos\!\Big(\frac{2\pi m(j+\frac12)}{N} + p\Big) = \begin{cases} N(-1)^{m/N}\cos p & \text{if } N \text{ divides } m,\\ 0 & \text{otherwise.}\end{cases}$$

If $m = Nc$ with $c$ an integer, the aliasing relation compares harmonic $Nc$ with harmonic $0$, the constant $\cos p$. Every sample is then $(-1)^c\cos p$, and there are $N$ of them. This is `hterm`, obtained from `harmonic_alias` with $\omega = 2\pi$ and $T = 1$.

If $N$ does not divide $m$, set $a = 2\pi m/N$ in the telescoped sum. Its right-hand side is $\sin(2\pi m + p) - \sin p = 0$. The prefactor contains $\sin(\pi m/N)$, which vanishes only when $m/N$ is an integer, so it is nonzero here (`hs`) and the sum must be zero.

In the Lean statement the two cases are an `if` on `(N : ℤ) ∣ m`, and the integer division `m / (N : ℤ)` is exact in the branch where it is used. The statement also admits $N = 0$, where both sides are zero.

```lean
/-- The sum of the `m`-th harmonic over the `N` midpoints of a period is `N (-1)^(m/N) cos p`
if `N` divides `m`, and zero otherwise. -/
theorem sum_midpoint_harmonic (N : ℕ) (m : ℤ) (p : ℝ) :
    ∑ j ∈ Finset.range N, Real.cos (2 * π * (m : ℝ) * ((j : ℝ) + 1 / 2) / N + p)
      = if (N : ℤ) ∣ m then (N : ℝ) * (-1 : ℝ) ^ (m / (N : ℤ)) * Real.cos p else 0 := by
  rcases Nat.eq_zero_or_pos N with rfl | hN
  · simp
  have hN0 : (N : ℝ) ≠ 0 := Nat.cast_ne_zero.mpr hN.ne'
  split_ifs with hd
  · -- every sample has the same value
    obtain ⟨c, rfl⟩ := hd
    have hq : (N : ℤ) * c / (N : ℤ) = c := Int.mul_ediv_cancel_left c (by omega)
    have hterm : ∀ j ∈ Finset.range N,
        Real.cos (2 * π * (((N : ℤ) * c : ℤ) : ℝ) * ((j : ℝ) + 1 / 2) / N + p)
          = (-1 : ℝ) ^ c * Real.cos p := by
      intro j _
      have h := harmonic_alias (ω := 2 * π) (T := 1) (mul_one _) hN.ne' 0 c p j
      have h0 : harmonic (2 * π) 0 p (midTime (1 / N) j) = Real.cos p := by
        simp [harmonic]
      rw [h0, zero_add] at h
      rw [← h]
      unfold harmonic midTime
      congr 1
      ring
    rw [hq, Finset.sum_congr rfl hterm, Finset.sum_const, Finset.card_range, nsmul_eq_mul]
    ring
  · have ht := midpoint_sum_telescope (2 * π * (m : ℝ) / N) p N
    -- the prefactor vanishes only when `N` divides `m`
    have hs : Real.sin (2 * π * (m : ℝ) / N / 2) ≠ 0 := by
      intro h
      obtain ⟨c, hc⟩ := Real.sin_eq_zero_iff.mp h
      apply hd
      refine ⟨c, ?_⟩
      have hi : (N : ℝ) * (N : ℝ)⁻¹ = 1 := mul_inv_cancel₀ hN0
      have hm : (m : ℝ) = (N : ℝ) * (c : ℝ) := by
        apply mul_left_cancel₀ Real.pi_ne_zero
        linear_combination (-(N : ℝ)) * hc - π * (m : ℝ) * hi
      exact_mod_cast hm
    have he : Real.sin (2 * π * (m : ℝ) / N * N + p) = Real.sin p := by
      rw [div_mul_cancel₀ _ hN0, show 2 * π * (m : ℝ) + p = p + (m : ℝ) * (2 * π) by ring,
        Real.sin_add_int_mul_two_pi]
    rw [he, sub_self] at ht
    have hz := (mul_eq_zero.mp ht).resolve_left (mul_ne_zero two_ne_zero hs)
    rw [← hz]
    refine Finset.sum_congr rfl fun j _ => ?_
    congr 1
    ring
```

Take $N = 4$ and $p = \pi/3$, or $60^\circ$.

- For $m = 1$ the phases are $105^\circ, 195^\circ, 285^\circ, 15^\circ$. The cosines are $-0.2588, -0.9659, 0.2588, 0.9659$, with sum $0$.
- For $m = 4$ the phases are $240^\circ$ plus whole turns. Each cosine is $-\tfrac12$, and the sum is $-2 = 4\cdot(-1)^1\cdot\tfrac12$.

## The true integral is zero

For $m \neq 0$ the continuous average has no exceptional orders:

$$\int_0^T \cos(m\omega t + p)\,dt = \frac{\sin(2\pi m + p) - \sin p}{m\omega} = 0 .$$

The midpoint rule with $N$ steps agrees with this when $N$ does not divide $m$. For $m = Nk$ with $k \ne 0$ it returns $T(-1)^k\cos p$ instead. The proof supplies the antiderivative (`hd`) and evaluates it at the two ends.

```lean
/-- The integral of the `m`-th harmonic over a full period vanishes for `m ≠ 0`. -/
theorem integral_harmonic_period {ω T : ℝ} (hT : ω * T = 2 * π) {m : ℤ} (hm : m ≠ 0)
    (p : ℝ) : ∫ t in (0 : ℝ)..T, harmonic ω m p t = 0 := by
  have hω : ω ≠ 0 := by
    rintro rfl
    have := Real.pi_pos
    linarith
  have hc : (m : ℝ) * ω ≠ 0 := mul_ne_zero (Int.cast_ne_zero.mpr hm) hω
  have hd : ∀ t ∈ Set.uIcc 0 T, HasDerivAt
      (fun t : ℝ => Real.sin ((m : ℝ) * ω * t + p) / ((m : ℝ) * ω)) (harmonic ω m p t) t := by
    intro t _
    have h1 : HasDerivAt (fun t : ℝ => (m : ℝ) * ω * t + p) ((m : ℝ) * ω) t :=
      (((hasDerivAt_id' t).const_mul ((m : ℝ) * ω)).add_const p).congr_deriv (mul_one _)
    exact (h1.sin.div_const _).congr_deriv (mul_div_cancel_right₀ _ hc)
  have hcont : Continuous (harmonic ω m p) := by
    show Continuous (fun t : ℝ => Real.cos ((m : ℝ) * ω * t + p))
    fun_prop
  have he : (m : ℝ) * ω * T + p = p + (m : ℝ) * (2 * π) := by
    linear_combination (m : ℝ) * hT
  rw [intervalIntegral.integral_eq_sub_of_hasDerivAt hd (hcont.intervalIntegrable _ _)]
  simp only [he, Real.sin_add_int_mul_two_pi, mul_zero, zero_add, sub_self]
```

## Aliasing of the whole propagator

Compare a drive by harmonic $m + Nk$ with a drive by $(-1)^k$ times harmonic $m$, both with phase $p$. Their Hamiltonians agree at each midpoint, so the exponentials agree factor by factor and in the same order. No factors are exchanged, so $H_0$ and $V$ need not commute. The induction on $s$ rewrites one factor at a time with `harmonic_alias`, and the equality holds after any number of steps, not only after full periods.

```lean
/-- With `N ≥ 1` steps per period, the midpoint propagator after any number `s` of steps is the
same for a drive by harmonic `m + N k` as for `(-1)^k` times harmonic `m`. -/
theorem propagator_alias {ω T : ℝ} (hT : ω * T = 2 * π) {N : ℕ} (hN : N ≠ 0)
    (m k : ℤ) (p : ℝ) (H0 V : Matrix n n ℂ) (s : ℕ) :
    midpointPropagator (drivenH H0 V (harmonic ω (m + (N : ℤ) * k) p)) (T / N) s
      = midpointPropagator (drivenH H0 V (fun t => (-1 : ℝ) ^ k * harmonic ω m p t))
          (T / N) s := by
  induction s with
  | zero => rfl
  | succ s ih => simp only [midpointPropagator, ih, drivenH, harmonic_alias hT hN]
```

## Harmonic Nk acts as a static field

For a constant Hamiltonian $A$ all factors are equal, and $U_s = (e^{-ihA})^s$.

```lean
/-- For a constant Hamiltonian the midpoint propagator is a power of the one-step propagator. -/
theorem propagator_const (A : Matrix n n ℂ) (h : ℝ) (s : ℕ) :
    midpointPropagator (fun _ => A) h s
      = NormedSpace.exp ((-(Complex.I * (h : ℂ))) • A) ^ s := by
  induction s with
  | zero => simp [midpointPropagator]
  | succ s ih => rw [midpointPropagator, ih, pow_succ']
```

A drive by harmonic $Nk$ is the case $m = 0$ of the aliasing relation. The sampled Hamiltonian is the constant matrix $A = H_0 + (-1)^k\cos p\,V$, and

$$U_N = \big(e^{-i(T/N)A}\big)^N = e^{-iTA}.$$

The right-hand side is the exact evolution over one period in a static field of strength $(-1)^k\cos p$. That strength is zero when $\cos p = 0$, and the drive then disappears from the calculation altogether. In the proof, `hf` identifies the constant Hamiltonian and `Matrix.exp_nsmul` merges the $N$ equal steps into one.

```lean
/-- With `N ≥ 1` midpoint steps per period, a drive by harmonic `N k` gives over one period the
exact propagator of the static field `(-1)^k cos p`. -/
theorem propagator_static {ω T : ℝ} (hT : ω * T = 2 * π) {N : ℕ} (hN : N ≠ 0)
    (k : ℤ) (p : ℝ) (H0 V : Matrix n n ℂ) :
    midpointPropagator (drivenH H0 V (harmonic ω ((N : ℤ) * k) p)) (T / N) N
      = NormedSpace.exp ((-(Complex.I * (T : ℂ))) •
          (H0 + (((-1 : ℝ) ^ k * Real.cos p : ℝ) : ℂ) • V)) := by
  have h := propagator_alias hT hN 0 k p H0 V N
  rw [zero_add] at h
  have hf : drivenH H0 V (fun t => (-1 : ℝ) ^ k * harmonic ω 0 p t)
      = fun _ => H0 + (((-1 : ℝ) ^ k * Real.cos p : ℝ) : ℂ) • V := by
    funext t
    simp [drivenH, harmonic]
  have hc : (N : ℂ) * (N : ℂ)⁻¹ = 1 := mul_inv_cancel₀ (Nat.cast_ne_zero.mpr hN)
  -- `N` equal steps of length `T / N` make one step of length `T`
  rw [h, hf, propagator_const, ← Matrix.exp_nsmul, ← Nat.cast_smul_eq_nsmul ℂ, smul_smul]
  congr 2
  push_cast
  linear_combination (-(Complex.I * (T : ℂ))) * hc
```

For $k \neq 0$ the step $T/N$ spans $|k|$ whole periods of the drive. In a real-time simulation of a driven molecule, a step as coarse as this produces a spurious static (Stark-like) coupling unless $\cos p = 0$. The theorem is about a finite-dimensional linear model driven by a single harmonic of constant amplitude. It does not cover a pulse envelope or a Hamiltonian that depends on the evolving density.

## Drive without a field-free part

If $H_0 = 0$, every exponent is a multiple of $V$. The factors commute and the exponents add:

$$U_s = \exp\!\Big(-ih\sum_{j<s} f(t_j)\,V\Big).$$

This holds for any real function $f$. The proof is again an induction, with `Matrix.exp_add_of_commute` joining the new factor to the earlier ones.

```lean
/-- Without a field-free part `H0`, the midpoint propagator depends on the field only through
the sum of its midpoint samples. -/
theorem propagator_pure_drive (V : Matrix n n ℂ) (f : ℝ → ℝ) (h : ℝ) (s : ℕ) :
    midpointPropagator (drivenH 0 V f) h s
      = NormedSpace.exp ((-(Complex.I * (h : ℂ) *
          ((∑ j ∈ Finset.range s, f (midTime h j) : ℝ) : ℂ))) • V) := by
  induction s with
  | zero => simp [midpointPropagator]
  | succ s ih =>
    simp only [midpointPropagator, ih, drivenH, zero_add, smul_smul]
    -- all steps are multiples of `V`, so the exponents add
    rw [← Matrix.exp_add_of_commute _ _ (((Commute.refl V).smul_left _).smul_right _),
      ← add_smul, Finset.sum_range_succ]
    congr 2
    push_cast
    ring
```

For harmonic $m$ over one period, the sum in the exponent is the one evaluated above. If $N$ does not divide $m$ it vanishes, and $U_N = e^0 = 1$. The step `hs` rewrites the samples, using $\omega T = 2\pi$, into the form of `sum_midpoint_harmonic`.

```lean
/-- Without a field-free part `H0`, and if `N` does not divide `m`, the midpoint propagator of
harmonic `m` over the `N` steps of a period is the identity. -/
theorem propagator_pure_drive_eq_one {ω T : ℝ} (hT : ω * T = 2 * π) {N : ℕ} {m : ℤ}
    (hm : ¬ (N : ℤ) ∣ m) (p : ℝ) (V : Matrix n n ℂ) :
    midpointPropagator (drivenH 0 V (harmonic ω m p)) (T / N) N = 1 := by
  have hs : ∑ j ∈ Finset.range N, harmonic ω m p (midTime (T / N) j) = 0 := by
    have h := sum_midpoint_harmonic N m p
    rw [if_neg hm] at h
    rw [← h]
    refine Finset.sum_congr rfl fun j _ => ?_
    unfold harmonic midTime
    congr 1
    linear_combination ((m : ℝ) * ((j : ℝ) + 1 / 2) / N) * hT
  rw [propagator_pure_drive, hs]
  simp

end

end MidpointAliasing
```

The identity is also what the Schrödinger equation gives here, since with $H_0 = 0$ only the time integral of the field matters. If $H_0$ is nonzero but commutes with $V$, the factors still commute and the vanishing sum gives $U_N = e^{-iTH_0}$. If $H_0$ and $V$ do not commute, the vanishing sum does not in general fix the propagator, because the order of the factors can matter.

```lean
#print axioms MidpointAliasing.integral_harmonic_period
#print axioms MidpointAliasing.propagator_static
#print axioms MidpointAliasing.propagator_pure_drive_eq_one
```

```
'MidpointAliasing.integral_harmonic_period' depends on axioms: [propext, Classical.choice, Quot.sound]
'MidpointAliasing.propagator_static' depends on axioms: [propext, Classical.choice, Quot.sound]
'MidpointAliasing.propagator_pure_drive_eq_one' depends on axioms: [propext, Classical.choice, Quot.sound]
```
